import Mathlib

/-!
# Dose around a hole from two crossed line exposures

A positive resist receives two laser exposures, whose doses vary along x and along y with the same pitch P. In units of the mean dose of one exposure, they are 1 + v cos X and 1 + v cos Y, where v is the modulation, X = 2πx/P and Y = 2πy/P. The resist is taken as linear, so the two doses add. A hole centred at X = Y = 0 clears where the total dose exceeds a threshold.

In the plane of X and Y, r is the distance from the hole centre and th is the angle from the X axis, so that X = r cos th and Y = r sin th. In the function sin t / t and the numerator of its derivative, t stands for a positive value of X or Y. In the comparison of axis and diagonal, t is the distance from the centre in the same plane.
-/

open Real

namespace DoseAroundAHoleFromTwo

/-- Along a ray from the hole centre, the derivative of cos X + cos Y with respect to the distance r is −(X sin X + Y sin Y)/r, with X = r cos th and Y = r sin th. -/
theorem deriv_cosine_sum_along_ray (th r : ℝ) (hr : 0 < r) :
    deriv (fun r ↦ cos (r * cos th) + cos (r * sin th)) r = (-(r * cos th * sin (r * cos th) + r * sin th * sin (r * sin th))) / r := by
  have hder : HasDerivAt (fun r ↦ cos (r * cos th) + cos (r * sin th)) _ r :=
    ((hasDerivAt_id' _).mul_const (cos th)).cos.fun_add ((hasDerivAt_id' _).mul_const (sin th)).cos
  rw [hder.deriv]
  field_simp
  ring

/-- For positive t, the derivative of sin t / t is (t cos t − sin t)/t². -/
theorem deriv_sin_div_self (t : ℝ) (ht : 0 < t) :
    deriv (fun t ↦ sin t / t) t = (t * cos t - sin t) / t ^ 2 := by
  have hder : HasDerivAt (fun t ↦ sin t / t) _ t :=
    (hasDerivAt_id' _).sin.fun_div (hasDerivAt_id' _) (by positivity)
  rw [hder.deriv]
  ring

/-- The numerator t cos t − sin t in the derivative of sin t / t has itself the derivative −t sin t. -/
theorem deriv_numerator_of_sin_div_self_slope (t : ℝ) (ht : 0 < t) :
    deriv (fun t ↦ t * cos t - sin t) t = (-t) * sin t := by
  have hder : HasDerivAt (fun t ↦ t * cos t - sin t) _ t :=
    ((hasDerivAt_id' _).fun_mul (hasDerivAt_id' _).cos).fun_sub (hasDerivAt_id' _).sin
  rw [hder.deriv]
  ring

/-- At distance t from the hole centre, cos X + cos Y is 1 + cos t on the axis and 2 cos(t/√2) on the diagonal. The derivative of their difference with respect to t is t times the value of (sin u)/u at u = t/√2 minus its value at u = t. -/
theorem deriv_axis_minus_diagonal_cosine_sum (t : ℝ) (ht : 0 < t) :
    deriv (fun t ↦ 1 + cos t - 2 * cos (t / √2)) t = t * (sin (t / √2) / (t / √2) - sin t / t) := by
  have hder : HasDerivAt (fun t ↦ 1 + cos t - 2 * cos (t / √2)) _ t :=
    ((hasDerivAt_id' _).cos.const_add 1).fun_sub (((hasDerivAt_id' _).div_const (√2)).cos.const_mul 2)
  rw [hder.deriv]
  grind

/-- With both doses in units of the mean dose of one exposure, their sum minus their product is 1 − v² cos X cos Y. -/
theorem dose_sum_sub_dose_product (X Y v : ℝ) (hv : 0 < v) :
    2 + v * (cos X + cos Y) - (1 + v * cos X) * (1 + v * cos Y) = 1 - v ^ 2 * cos X * cos Y := by
  ring

end DoseAroundAHoleFromTwo
